import Mathlib

/-!
# Relaxation of a sputtered binary alloy surface

Ions sputter an alloy of A and B whose surface layer is well mixed and holds a constant number of atoms. Each removed atom is replaced from the bulk; there is no diffusion or segregation across the lower boundary of the layer, and no sputtered atom returns. At layer fraction c of A, one ion removes on average c·ya atoms of A and (1 − c)·yb atoms of B, with constant component yields ya and yb.

Nl is the number of alloy atoms per unit area in the layer, f the ion fluence (ions per unit area), q the atomic fraction of A in the bulk, and ci its initial fraction in the layer. K = ya·(1 − q) + yb·q is the weighted yield, cs = q·yb/K the steady layer fraction of A, and cF = cs + (ci − cs)·exp(−K·f/Nl) the layer fraction at fluence f.
-/

open Real

namespace RelaxationOfASputteredBinaryAlloy

/-- The bulk fraction of A exceeds its steady layer fraction by q·(1 − q)·(ya − yb)/K, where a negative value means that the layer is richer in A than the bulk. -/
theorem bulk_fraction_sub_steady_layer_fraction (ya yb q K cs : ℝ) (hya : 0 < ya) (hyb : 0 < yb) (hq : 0 < q) (hne : K ≠ 0)
    (eK : K = ya * (1 - q) + yb * q) (ecs : cs = q * yb / K) :
    q - cs = q * (1 - q) * (ya - yb) / K := by
  subst ecs eK
  grind

/-- The exponential layer fraction satisfies the balance of A atoms. Nl times its derivative with respect to fluence equals the number of A atoms supplied from the bulk per ion minus the number sputtered per ion. -/
theorem exponential_layer_fraction_satisfies_atom_balance (ya yb Nl f q ci K cs cF : ℝ) (hya : 0 < ya) (hyb : 0 < yb) (hNl : 0 < Nl) (hf : 0 < f)
    (hq : 0 < q) (hci : 0 < ci) (hne : K ≠ 0) (hne1 : ya * (1 - q) + yb * q ≠ 0)
    (eK : K = ya * (1 - q) + yb * q) (ecs : cs = q * yb / K)
    (ecF : cF = cs + (ci - cs) * exp ((-K) * f / Nl)) :
    Nl * deriv (fun f ↦ q * yb / (ya * (1 - q) + yb * q) + (ci - q * yb / (ya * (1 - q) + yb * q)) * exp ((-(ya * (1 - q) + yb * q)) * f / Nl)) f = q * (cF * ya + (1 - cF) * yb) - cF * ya := by
  subst ecF ecs eK
  have hder : HasDerivAt (fun f ↦ q * yb / (ya * (1 - q) + yb * q) + (ci - q * yb / (ya * (1 - q) + yb * q)) * exp ((-(ya * (1 - q) + yb * q)) * f / Nl)) _ f :=
    ((((hasDerivAt_id' _).const_mul (-(ya * (1 - q) + yb * q))).div_const Nl).exp.const_mul (ci - q * yb / (ya * (1 - q) + yb * q))).const_add (q * yb / (ya * (1 - q) + yb * q))
  rw [hder.deriv]
  grind

/-- At zero fluence, the exponential layer fraction equals the initial fraction ci. -/
theorem exponential_layer_fraction_at_zero_fluence (ya yb Nl q ci : ℝ) (hya : 0 < ya) (hyb : 0 < yb) (hNl : 0 < Nl) (hq : 0 < q)
    (hci : 0 < ci) (hne : ya * (1 - q) + yb * q ≠ 0) :
    q * yb / (ya * (1 - q) + yb * q) + (ci - q * yb / (ya * (1 - q) + yb * q)) * exp ((-(ya * (1 - q) + yb * q)) * 0 / Nl) = ci := by
  norm_num

/-- The weighted yield K differs from the total yield of a layer with bulk composition by (1 − 2·q)·(ya − yb). -/
theorem weighted_yield_sub_total_yield_at_bulk_composition (ya yb q K : ℝ) (hya : 0 < ya) (hyb : 0 < yb) (hq : 0 < q)
    (eK : K = ya * (1 - q) + yb * q) :
    K - (q * ya + (1 - q) * yb) = (1 - 2 * q) * (ya - yb) := by
  subst eK
  ring

/-- At the steady layer composition, the total sputtering yield is ya·yb/K. -/
theorem total_yield_at_steady_composition (ya yb q K cs : ℝ) (hya : 0 < ya) (hyb : 0 < yb) (hq : 0 < q) (hne : K ≠ 0)
    (eK : K = ya * (1 - q) + yb * q) (ecs : cs = q * yb / K) :
    cs * ya + (1 - cs) * yb = ya * yb / K := by
  subst ecs eK
  grind

/-- The total yield of a layer with bulk composition minus the steady total yield ya·yb/K equals q·(1 − q)·(ya − yb)²/K. -/
theorem total_yield_at_bulk_composition_sub_steady_yield (ya yb q K : ℝ) (hya : 0 < ya) (hyb : 0 < yb) (hq : 0 < q) (hne : K ≠ 0)
    (eK : K = ya * (1 - q) + yb * q) :
    q * ya + (1 - q) * yb - ya * yb / K = q * (1 - q) * (ya - yb) ^ 2 / K := by
  subst eK
  grind

end RelaxationOfASputteredBinaryAlloy
